import Mathlib

/-!
# Underscreened Kondo effect in a quantum dot: residual spin, entropy, heat capacity and conductance

A quantum dot of spin S > 1/2 couples equally to two leads through one channel. Strong antiferromagnetic exchange binds one electron of spin s₀, leaving a residual spin S′ = S − 1/2, written sr; Xs is S′(S′+1). The dimensionless residual exchange at cutoff D is g = 1/log x, with x = D/(k_B T_K), T_K the Kondo temperature and log the natural logarithm. For entropy, heat capacity and conductance, D = k_B T, so x = T/T_K and L = log(1/x).

The premises are the projection theorem and the leading-order, zero-field results for T ≪ T_K: the dot's entropy is Σ/k_B = log(2S) − π²·Xs·g³/3, and its conductance is G/G₀ = 1 − π²·Xs·g²/4, with G₀ = 2e²/h. The heat capacity is C = T dΣ/dT. The theorems are algebra and calculus steps built on these premises.
-/

open Real

namespace UnderscreenedKondoEffectInAQuantum

/-- For S = S′ + 1/2, the expression [S′(S′+1) + 3/4 − S(S+1)]/2 for the scalar product of the bound electron's spin and the residual spin equals −S′/2. -/
theorem bound_spin_dot_residual_spin_value (sr : ℝ) (hsr : 0 < sr) :
    (sr * (sr + 1) + 3 / 4 - (sr + 1 / 2) * (sr + 3 / 2)) / 2 = (-sr) / 2 := by
  ring

/-- The factor (−S′/2)/[S′(S′+1)] that projects the bound electron's spin onto the residual spin equals −1/(2S+1), with S = S′ + 1/2. -/
theorem bound_spin_projection_factor (sr : ℝ) (hsr : 0 < sr) :
    (-sr) / 2 / (sr * (sr + 1)) = (-1) / (2 * (sr + 1 / 2) + 1) := by
  field_simp
  ring

/-- For positive x ≠ 1, the coupling g = 1/log x satisfies Anderson's scaling equation x·dg/dx = −g². -/
theorem running_coupling_solves_scaling_equation (x : ℝ) (hx : 0 < x) (hne : log x ≠ 0) :
    x * deriv (fun x ↦ 1 / log x) x = -(1 / log x) ^ 2 := by
  have hder : HasDerivAt (fun x ↦ 1 / log x) _ x :=
    (hasDerivAt_const _ 1).fun_div ((hasDerivAt_id' _).log (by positivity)) hne
  rw [hder.deriv]
  field_simp
  ring

/-- With g = 1/log x, the entropy correction −π²·Xs·g³/3, in units of k_B, equals π²·Xs/(3L³), where L = log(1/x). -/
theorem entropy_correction_in_terms_of_log (Xs x : ℝ) (hXs : 0 < Xs) (hx : 0 < x) (hne : log x ≠ 0)
    (hne1 : 3 * (log (1 / x)) ^ 3 ≠ 0) :
    (-π ^ 2) * Xs * (1 / log x) ^ 3 / 3 = π ^ 2 * Xs / (3 * (log (1 / x)) ^ 3) := by
  simp
  ring

/-- Applying x·d/dx, that is T·d/dT, to the entropy correction π²·Xs/(3L³) gives π²·Xs/L⁴, the leading-order heat capacity in units of k_B. -/
theorem heat_capacity_from_entropy_correction (Xs x : ℝ) (hXs : 0 < Xs) (hx : 0 < x) (hne : 3 * (log (1 / x)) ^ 3 ≠ 0)
    (hne1 : (log (1 / x)) ^ 4 ≠ 0) :
    x * deriv (fun x ↦ π ^ 2 * Xs / (3 * (log (1 / x)) ^ 3)) x = π ^ 2 * Xs / (log (1 / x)) ^ 4 := by
  have hder : HasDerivAt (fun x ↦ π ^ 2 * Xs / (3 * (log (1 / x)) ^ 3)) _ x :=
    (hasDerivAt_const _ (π ^ 2 * Xs)).fun_div (((((hasDerivAt_const _ 1).fun_div (hasDerivAt_id' _) (by positivity)).log (by positivity)).fun_pow 3).const_mul 3) hne
  rw [hder.deriv]
  grind

/-- The derivative of the leading-order conductance G/G₀ = 1 − π²·Xs/(4L²) with respect to x = T/T_K is −π²·Xs/(2x·L³). -/
theorem conductance_derivative_in_reduced_temperature (Xs x : ℝ) (hXs : 0 < Xs) (hx : 0 < x) (hne : 4 * (log (1 / x)) ^ 2 ≠ 0)
    (hne1 : 2 * x * (log (1 / x)) ^ 3 ≠ 0) :
    deriv (fun x ↦ 1 - π ^ 2 * Xs / (4 * (log (1 / x)) ^ 2)) x = (-π ^ 2) * Xs / (2 * x * (log (1 / x)) ^ 3) := by
  have hder : HasDerivAt (fun x ↦ 1 - π ^ 2 * Xs / (4 * (log (1 / x)) ^ 2)) _ x :=
    ((hasDerivAt_const _ (π ^ 2 * Xs)).fun_div (((((hasDerivAt_const _ 1).fun_div (hasDerivAt_id' _) (by positivity)).log (by positivity)).fun_pow 2).const_mul 4) hne).const_sub 1
  rw [hder.deriv]
  grind

end UnderscreenedKondoEffectInAQuantum
